import Mathlib

/-!
# Torsional correction to hydrogen abstraction from propane by methyl radicals

Methyl radicals abstract hydrogen from the primary or secondary sites of propane. In the primary transition state, the torsion about the bond between the attacked and the central carbon has one anti and two gauche wells. Relative to a threefold potential, the gauche positions are raised by the molar energy d, independent of temperature; t = RT is the thermal energy. This multiplies the primary rate constant by a factor f, taken to second order as ln f = −2d/(3t) + d²/(9t²).

For the split between the sites, u is the correction factor of the primary rate constant, and r = exp(−δ/RT), where δ is the uncorrected primary barrier minus the secondary one. With equal prefactors per path and three times as many primary as secondary paths, the fraction of abstractions at primary sites is b = 3ur/(1 + 3ur).
-/

open Real

namespace TorsionalCorrectionToHydrogenAbstractionFrom

/-- The second-order correction ln f changes the local Arrhenius energy, RT² times the temperature derivative of ln k, by 2d/3 − 2d²/(9t). -/
theorem arrhenius_energy_change_of_second_order_correction (d t : ℝ) (hd : 0 < d) (ht : 0 < t) :
    t ^ 2 * deriv (fun t ↦ (-2) * d / (3 * t) + d ^ 2 / (9 * t ^ 2)) t = 2 * d / 3 - 2 * d ^ 2 / (9 * t) := by
  have hder : HasDerivAt (fun t ↦ (-2) * d / (3 * t) + d ^ 2 / (9 * t ^ 2)) _ t :=
    ((hasDerivAt_const _ ((-2) * d)).fun_div ((hasDerivAt_id' _).const_mul 3) (by positivity)).fun_add ((hasDerivAt_const _ (d ^ 2)).fun_div (((hasDerivAt_id' _).fun_pow 2).const_mul 9) (by positivity))
  rw [hder.deriv]
  field_simp
  ring

/-- The matching change in the logarithm of the Arrhenius prefactor, ln f plus the Arrhenius energy change divided by t, equals −d²/(9t²). -/
theorem log_prefactor_change_of_second_order_correction (d t : ℝ) (hd : 0 < d) (ht : 0 < t) :
    (-2) * d / (3 * t) + d ^ 2 / (9 * t ^ 2) + (2 * d / 3 - 2 * d ^ 2 / (9 * t)) / t = (-d ^ 2) / (9 * t ^ 2) := by
  ring

/-- At fixed r, the derivative of the primary fraction b with respect to ln u, written as u · db/du, equals b(1 − b). -/
theorem primary_fraction_sensitivity_to_log_correction (r u : ℝ) (hr : 0 < r) (hu : 0 < u) :
    u * deriv (fun u ↦ 3 * u * r / (1 + 3 * u * r)) u = 3 * u * r / (1 + 3 * u * r) * (1 - 3 * u * r / (1 + 3 * u * r)) := by
  have hder : HasDerivAt (fun u ↦ 3 * u * r / (1 + 3 * u * r)) _ u :=
    (((hasDerivAt_id' _).const_mul 3).mul_const r).fun_div ((((hasDerivAt_id' _).const_mul 3).mul_const r).const_add 1) (by positivity)
  rw [hder.deriv]
  field_simp

end TorsionalCorrectionToHydrogenAbstractionFrom
